import Mathlib

/-!
# Triplet local energy and quartet admixture for electrons on a three-sphere

Electrons on a three-sphere of radius Rr repel through their chord distances (atomic units). The orbitals are a constant and z = a·n, where a is a fixed unit vector and n the unit position vector; z1, z2, z3 are its values at the electrons.

Two parallel-spin electrons at chord distance x have the triplet trial function Ψ = (z1−z2)(1+cc·x), with Jastrow slope cc. Their local energy HΨ/Ψ is taken as given, with l=1:
EL1 = (1−2(l+1)cc)/x + 2(l+1)cc²/(1+cc·x) + [3l/2+(5+2l)cc·x/(4(1+cc·x))]/Rr².

For three electrons (1 and 2 spin up, 3 down), s1, s2, s3 are the chord distances of pairs 23, 13, 12. The trial function is Φ = (z1−z2)(1+cp·s3)(1+ca·s2)(1+ca·s1), with parallel-spin slope cp and antiparallel-spin slope ca. With Pij exchanging positions, (1−P13−P23)Φ/3 is its spin-quartet part. The coefficient g1 is (s3−s2)(1+ca·s1); g2 and g3 follow cyclically.
-/

open Real

namespace TripletLocalEnergyAndQuartetAdmixture

/-- At the cusp slope 1/4, the triplet local energy equals 3/(2Rr²) + 1/4 + (7/Rr² − 1)·x/(4(4 + x)), which has no 1/x term. -/
theorem triplet_local_energy_at_cusp_slope (x Rr : ℝ) (hx : 0 < x) (hRr : 0 < Rr) :
    (1 - 2 * (1 + 1) * (1 / 4)) / x + 2 * (1 + 1) * (1 / 4) ^ 2 / (1 + 1 / 4 * x) + (3 * 1 / 2 + (5 + 2 * 1) * (1 / 4) * x / (4 * (1 + 1 / 4 * x))) / Rr ^ 2 = 3 / (2 * Rr ^ 2) + 1 / 4 + (7 / Rr ^ 2 - 1) * x / (4 * (4 + x)) := by
  field_simp
  ring

/-- With slope 1/4 on a sphere of radius √7 bohr, the triplet local energy is 13/28 hartree at every positive distance x. -/
theorem triplet_local_energy_constant_at_radius_sqrt_seven (x : ℝ) (hx : 0 < x) :
    (1 - 2 * (1 + 1) * (1 / 4)) / x + 2 * (1 + 1) * (1 / 4) ^ 2 / (1 + 1 / 4 * x) + (3 * 1 / 2 + (5 + 2 * 1) * (1 / 4) * x / (4 * (1 + 1 / 4 * x))) / (√7) ^ 2 = 13 / 28 := by
  field_simp
  rw [Real.sq_sqrt (by positivity)]
  ring

/-- For a positive slope cc, the triplet local energy multiplied by the Jastrow factor 1 + cc·x has the form A/x + B + C·x, with A = 1 − 4cc, B = cc + 3/(2Rr²) and C = 13cc/(4Rr²). -/
theorem jastrow_factor_times_triplet_local_energy (x cc Rr EL1 : ℝ) (hx : 0 < x) (hcc : 0 < cc) (hRr : 0 < Rr)
    (eEL1 : EL1 = (1 - 2 * (1 + 1) * cc) / x + 2 * (1 + 1) * cc ^ 2 / (1 + cc * x) + (3 * 1 / 2 + (5 + 2 * 1) * cc * x / (4 * (1 + cc * x))) / Rr ^ 2) :
    (1 + cc * x) * EL1 = (1 - 4 * cc) / x + cc + 3 / (2 * Rr ^ 2) + 13 * cc * x / (4 * Rr ^ 2) := by
  subst eEL1
  field_simp
  ring

/-- The combination Φ − P13Φ − P23Φ, three times the quartet part of the three-electron trial function, equals the slope difference cp − ca times g1·z1 + g2·z2 + g3·z3. -/
theorem quartet_part_proportional_to_slope_difference (cp ca s1 s2 s3 z1 z2 z3 g1 g2 g3 : ℝ) (hcp : 0 < cp) (hca : 0 < ca) (hs1 : 0 < s1)
    (hs2 : 0 < s2) (hs3 : 0 < s3) (eg1 : g1 = (s3 - s2) * (1 + ca * s1))
    (eg2 : g2 = (s1 - s3) * (1 + ca * s2)) (eg3 : g3 = (s2 - s1) * (1 + ca * s3)) :
    (z1 - z2) * (1 + cp * s3) * (1 + ca * s2) * (1 + ca * s1) - (z3 - z2) * (1 + cp * s1) * (1 + ca * s2) * (1 + ca * s3) - (z1 - z3) * (1 + cp * s2) * (1 + ca * s3) * (1 + ca * s1) = (cp - ca) * (g1 * z1 + g2 * z2 + g3 * z3) := by
  subst eg3 eg2 eg1
  ring

/-- The coefficients g1, g2, g3 in the quartet part sum to zero: g1 + g2 = −g3. -/
theorem quartet_coefficients_sum_to_zero (ca s1 s2 s3 g1 g2 g3 : ℝ) (hca : 0 < ca) (hs1 : 0 < s1) (hs2 : 0 < s2) (hs3 : 0 < s3)
    (eg1 : g1 = (s3 - s2) * (1 + ca * s1)) (eg2 : g2 = (s1 - s3) * (1 + ca * s2))
    (eg3 : g3 = (s2 - s1) * (1 + ca * s3)) :
    g1 + g2 = -g3 := by
  subst eg3 eg2 eg1
  ring

end TripletLocalEnergyAndQuartetAdmixture
